import Mathlib

/-!
# Kondo model: spin correlator and two-loop running coupling

A spin 1/2 couples antiferromagnetically to a conduction band (ħ = k_B = 1). Here hh is the Zeeman energy h = gμ_B·B, bb the inverse temperature β = 1/T, and uu the imaginary time τ. The uncoupled spin has the correlator ⟨S(τ)·S(0)⟩ = 1/4 + R/2, with R = cosh[h(β/2 − τ)]/cosh(βh/2); the factor 1 − R enters the second-order free energy.

The variable yy is the running coupling y at energy E: the deficit 1 − 4Tχ from Curie's law (E = T, χ the zero-field impurity susceptibility), or 2 − 4M from saturation (E = h, M the zero-temperature impurity magnetization). For small y, the two-loop scaling equation dy/d ln E = −y² + y³/2 is taken as a premise. Its integration constant is, to leading order, E₀ = E·√y·exp(−1/y); for E = T this is the Kondo temperature T_K.
-/

open Real

namespace KondoModelSpinCorrelatorAndTwo

/-- For positive h and β, the derivative of 1 − R with respect to imaginary time τ, at τ = 0, equals h·tanh(βh/2). -/
theorem initial_slope_of_one_minus_spin_correlator_factor (hh bb : ℝ) (hhh : 0 < hh) (hbb : 0 < bb) :
    deriv (fun uu ↦ 1 - cosh (hh * (bb / 2 - uu)) / cosh (bb * hh / 2)) 0 = hh * tanh (bb * hh / 2) := by
  have hder : HasDerivAt (fun uu ↦ 1 - cosh (hh * (bb / 2 - uu)) / cosh (bb * hh / 2)) _ 0 :=
    ((((hasDerivAt_id' _).const_sub (bb / 2)).const_mul hh).cosh.div_const (cosh (bb * hh / 2))).const_sub 1
  rw [hder.deriv]
  simp only [Real.sinh_eq, Real.cosh_eq, Real.tanh_eq_sinh_div_cosh]
  field_simp
  ring

/-- For y > 0, the y-derivative of 1/y − (ln y)/2, the leading form of ln(E/E₀), multiplied by the two-loop rate −y² + y³/2 equals 1 − y²/4. -/
theorem log_energy_ratio_derivative_times_two_loop_rate (yy : ℝ) (hyy : 0 < yy) :
    deriv (fun yy ↦ 1 / yy - log yy / 2) yy * ((-yy ^ 2) + yy ^ 3 / 2) = 1 - yy ^ 2 / 4 := by
  have hder : HasDerivAt (fun yy ↦ 1 / yy - log yy / 2) _ yy :=
    ((hasDerivAt_const _ 1).fun_div (hasDerivAt_id' _) (by positivity)).fun_sub (((hasDerivAt_id' _).log (by positivity)).div_const 2)
  rw [hder.deriv]
  field_simp
  ring

/-- For y > 0, the logarithm of √y·exp(−1/y), the leading form of T_K/T, has y-derivative 1/y² + 1/(2y). -/
theorem log_derivative_of_leading_kondo_scale_in_coupling (yy : ℝ) (hyy : 0 < yy) :
    deriv (fun yy ↦ log (√yy * exp ((-1) / yy))) yy = 1 / yy ^ 2 + 1 / (2 * yy) := by
  have hder : HasDerivAt (fun yy ↦ log (√yy * exp ((-1) / yy))) _ yy :=
    (((hasDerivAt_id' _).sqrt (by positivity)).fun_mul ((hasDerivAt_const _ (-1)).fun_div (hasDerivAt_id' _) (by positivity)).exp).log (by positivity)
  rw [hder.deriv]
  field_simp
  rw [Real.sq_sqrt (by positivity)]
  ring

end KondoModelSpinCorrelatorAndTwo
